import Mathlib

/-!
# Vacancy concentration ratio across an oxide film on silicon with finite reaction rates at its faces

Neutral, dilute oxygen vacancies diffuse in steady state through an oxide film of thickness L between silicon and an oxygen-containing gas. Their diffusion coefficient D is constant, and they react only at the two faces. At each face the flux equals a rate constant, kᵢ at the silicon interface and kₛ at the gas surface, times the departure of the vacancy concentration from its local equilibrium value.

The symbol rr is the equilibrium vacancy concentration at the interface divided by that at the surface. The dimensionless face resistances are ei = D/(kᵢL) for the interface and es = D/(kₛL) for the surface. The actual ratio of the vacancy concentrations, interface over surface, is then (rr(1 + es) + ei)/(1 + ei + es·rr).
-/

open Real

namespace VacancyConcentrationRatioAcrossAnOxide

/-- With zero interface resistance, the derivative of the actual concentration ratio with respect to the surface resistance es, taken at es = 0, is −rr(rr − 1). -/
theorem deriv_concentration_ratio_surface_resistance_at_zero (rr : ℝ) (hrr : 0 < rr) (hne : 1 + 0 + 0 * rr ≠ 0) :
    deriv (fun es ↦ (rr * (1 + es) + 0) / (1 + 0 + es * rr)) 0 = (-rr) * (rr - 1) := by
  have hder : HasDerivAt (fun es ↦ (rr * (1 + es) + 0) / (1 + 0 + es * rr)) _ 0 :=
    ((((hasDerivAt_id' _).const_add 1).const_mul rr).add_const 0).fun_div (((hasDerivAt_id' _).mul_const rr).const_add (1 + 0)) (by positivity)
  rw [hder.deriv]
  ring

/-- With zero surface resistance, the derivative of the actual concentration ratio with respect to the interface resistance ei, taken at ei = 0, is −rr(1 − 1/rr). -/
theorem deriv_concentration_ratio_interface_resistance_at_zero (rr : ℝ) (hrr : 0 < rr) (hne : 1 + 0 + 0 * rr ≠ 0) :
    deriv (fun ei ↦ (rr * (1 + 0) + ei) / (1 + ei + 0 * rr)) 0 = (-rr) * (1 - 1 / rr) := by
  have hder : HasDerivAt (fun ei ↦ (rr * (1 + 0) + ei) / (1 + ei + 0 * rr)) _ 0 :=
    ((hasDerivAt_id' _).const_add (rr * (1 + 0))).fun_div (((hasDerivAt_id' _).const_add 1).add_const (0 * rr)) (by positivity)
  rw [hder.deriv]
  field_simp
  ring

/-- For positive resistances at both faces, the derivative of the actual concentration ratio with respect to the interface resistance ei is −(rr − 1)/(1 + ei + es·rr)². -/
theorem deriv_concentration_ratio_interface_resistance (rr ei es : ℝ) (hrr : 0 < rr) (hei : 0 < ei) (hes : 0 < es) :
    deriv (fun ei ↦ (rr * (1 + es) + ei) / (1 + ei + es * rr)) ei = (-(rr - 1)) / (1 + ei + es * rr) ^ 2 := by
  have hder : HasDerivAt (fun ei ↦ (rr * (1 + es) + ei) / (1 + ei + es * rr)) _ ei :=
    ((hasDerivAt_id' _).const_add (rr * (1 + es))).fun_div (((hasDerivAt_id' _).const_add 1).add_const (es * rr)) (by positivity)
  rw [hder.deriv]
  ring

end VacancyConcentrationRatioAcrossAnOxide
